import Mathlib

/-!
# Permittivity of a porous film with absorbed water: field factors, disc slope and sphere potential

A porous film is treated as a uniform host of relative permittivity k. It holds a small volume fraction of water with relative permittivity k + d, as randomly oriented ellipsoids so far apart that each sees the average field. Along a principal axis with depolarisation factor x, the field inside an ellipsoid is k/(k + x·d) times the average field's component; this ratio is called the field factor. The slope, the derivative of the wet film's relative permittivity with respect to the water's volume fraction at zero fraction, is d/3 times the sum of the three field factors.

The last theorem concerns a water sphere of radius b and the potential φ with ∇²φ = ∇·(χu), where χ is 1 in the water and 0 outside, and u is a unit vector. At distance r from the centre in the direction of u, φ is r/3 inside and b³/(3r²) outside.
-/

open Real

namespace PermittivityOfAPorousFilmWith

/-- The field factor minus its tangent line at the sphere's depolarisation factor 1/3 equals k·d²(x − 1/3)²/((k + d/3)²(k + x·d)). -/
theorem field_factor_sub_tangent_at_one_third (k d x : ℝ) (hk : 0 < k) (hd : 0 < d) (hx : 0 < x) :
    k / (k + x * d) - k / (k + d / 3) + k * d * (x - 1 / 3) / (k + d / 3) ^ 2 = k * d ^ 2 * (x - 1 / 3) ^ 2 / ((k + d / 3) ^ 2 * (k + x * d)) := by
  field_simp
  ring

/-- The chord of the field factor between depolarisation factors 0 and 1, minus the field factor itself, equals x(1 − x)d²/((k + d)(k + x·d)). -/
theorem chord_sub_field_factor (k d x : ℝ) (hk : 0 < k) (hd : 0 < d) (hx : 0 < x) :
    1 - x * d / (k + d) - k / (k + x * d) = x * (1 - x) * d ^ 2 / ((k + d) * (k + x * d)) := by
  field_simp
  ring

/-- For the depolarisation factors 0, 0 and 1 of the thin-disc limit, the slope formula gives d(2(k + d) + k)/(3(k + d)). -/
theorem thin_disc_slope_eq (k d : ℝ) (hk : 0 < k) (hd : 0 < d) :
    d / 3 * (k / (k + d) + 2) = d * (2 * (k + d) + k) / (3 * (k + d)) := by
  field_simp
  ring

/-- At the surface of the sphere, in the direction of u, the radial derivative of the outside potential minus that of the inside potential is −1. -/
theorem sphere_potential_radial_derivative_jump (b : ℝ) (hb : 0 < b) :
    deriv (fun r ↦ b ^ 3 / (3 * r ^ 2)) b - deriv (fun r ↦ r / 3) b = -1 := by
  have hder1 : HasDerivAt (fun r ↦ b ^ 3 / (3 * r ^ 2)) _ b :=
    (hasDerivAt_const _ (b ^ 3)).fun_div (((hasDerivAt_id' _).fun_pow 2).const_mul 3) (by positivity)
  have hder2 : HasDerivAt (fun r ↦ r / 3) _ b :=
    (hasDerivAt_id' _).div_const 3
  rw [hder1.deriv, hder2.deriv]
  field_simp
  ring

end PermittivityOfAPorousFilmWith
